import Mathlib

/-!
# Electron deficit at an impenetrable metal surface: two derivative identities

Non-interacting electrons at zero temperature fill the half-space z > 0 behind an impenetrable plane wall at z = 0, with two electrons per orbital and bulk Fermi wave number k_F. Their density is n(z) = n₀[1 − g(u)], where n₀ is the bulk density and g(u) = 3(sin u − u cos u)/u³ is the relative electron deficit. The variable u = 2k_F z is the distance from the wall multiplied by 2k_F. The theorems are two calculus identities used in integrating g(u) and u·g(u) over u; the form of g is taken as given.
-/

open Real

namespace ElectronDeficitAtAnImpenetrableMetal

/-- For u > 0, the derivative of (sin u − u cos u)/u² with respect to u is sin u/u minus two thirds of the relative electron deficit g(u). -/
theorem deriv_eq_sin_div_sub_two_thirds_deficit (u : ℝ) (hu : 0 < u) :
    deriv (fun u ↦ (sin u - u * cos u) / u ^ 2) u = sin u / u - 2 * (sin u - u * cos u) / u ^ 3 := by
  have hder : HasDerivAt (fun u ↦ (sin u - u * cos u) / u ^ 2) _ u :=
    ((hasDerivAt_id' _).sin.fun_sub ((hasDerivAt_id' _).fun_mul (hasDerivAt_id' _).cos)).fun_div ((hasDerivAt_id' _).fun_pow 2) (by positivity)
  rw [hder.deriv]
  field_simp
  ring

/-- For u > 0, −3 times the derivative of sin u/u with respect to u equals u·g(u), the relative electron deficit weighted by the scaled distance from the wall. -/
theorem neg_three_deriv_sin_div_eq_weighted_deficit (u : ℝ) (hu : 0 < u) :
    (-3) * deriv (fun u ↦ sin u / u) u = 3 * (sin u - u * cos u) / u ^ 2 := by
  have hder : HasDerivAt (fun u ↦ sin u / u) _ u :=
    (hasDerivAt_id' _).sin.fun_div (hasDerivAt_id' _) (by positivity)
  rw [hder.deriv]
  ring

end ElectronDeficitAtAnImpenetrableMetal
